# A non-degenerate Zeeman level with spin projection \(m\) has the Berry curvature of a monopole of charge \(-m\)

## Spin, field and first-order change

The states are complex vectors indexed by a finite type `n`, with inner product \(\langle u,v\rangle\) written `star u ⬝ᵥ v`, conjugate-linear in the first slot.

```lean
import Mathlib

open Matrix
open Complex (I)

namespace SpinMonopole

noncomputable section

variable {n : Type*} [Fintype n]
```

The spin is a triple \(J_x,J_y,J_z\), in Lean `J 0`, `J 1`, `J 2`, of Hermitian matrices with \([J_x,J_y]=iJ_z\) and its cyclic versions. These relations say that \(J\) is an angular momentum in units \(\hbar=1\). Neither the total spin nor irreducibility is assumed.

```lean
/-- Three Hermitian matrices with the su(2) commutation relations. -/
structure IsSpin (J : Fin 3 → Matrix n n ℂ) : Prop where
  herm : ∀ k, (J k).IsHermitian
  xy : J 0 * J 1 - J 1 * J 0 = I • J 2
  yz : J 1 * J 2 - J 2 * J 1 = I • J 0
  zx : J 2 * J 0 - J 0 * J 2 = I • J 1
```

For a real vector \(a\), write \(a\cdot J=a_xJ_x+a_yJ_y+a_zJ_z\). In a field \(B\) the Hamiltonian is \(H=B\cdot J\), where \(B\) stands for the magnetic field multiplied by \(-\gamma\), with \(\gamma\) the gyromagnetic ratio.

```lean
/-- The operator `a · J`; for a field `a` it is the Zeeman Hamiltonian. -/
def spin (J : Fin 3 → Matrix n n ℂ) (a : Fin 3 → ℝ) : Matrix n n ℂ :=
  (a 0 : ℂ) • J 0 + (a 1 : ℂ) • J 1 + (a 2 : ℂ) • J 2
```

Let \(Hu=Eu\) with \(u\) a unit vector and \(E\) non-degenerate. Under a perturbation \(V\), and with the phase of the perturbed unit state chosen so that its first-order change \(w\) has no component along \(u\), this change satisfies
\[
\langle u,w\rangle=0,\qquad (H-E)w=\langle u,Vu\rangle u-Vu .
\]
This algebraic condition stands in for the derivative of the eigenvector; no differentiation takes place in the file.

```lean
/-- `w` is a first-order change of the state `u` of energy `E` under the perturbation `V`:
it is orthogonal to `u` and solves `(H - E) w = ⟨V⟩ u - V u`. -/
def IsResponse (H : Matrix n n ℂ) (E : ℝ) (V : Matrix n n ℂ) (u w : n → ℂ) : Prop :=
  star u ⬝ᵥ w = 0 ∧ H *ᵥ w - (E : ℂ) • w = (star u ⬝ᵥ (V *ᵥ u)) • u - V *ᵥ u
```

With Berry connection \(A_j=i\langle u,\partial_j u\rangle\), the curvature \(\partial_1A_2-\partial_2A_1\) is \(-2\,\mathrm{Im}\langle\partial_1u,\partial_2u\rangle\), which fixes the sign below. For unit states \(\partial_ju\) differs from the orthogonal change \(w_j\) by an imaginary multiple of \(u\); this adds only a real number to \(\langle w_1,w_2\rangle\), so the curvature can be computed from \(w_1\) and \(w_2\).

```lean
/-- The Berry curvature `-2 Im ⟨w₁, w₂⟩` of two first-order changes of a state. -/
def curvature (w₁ w₂ : n → ℂ) : ℝ := -2 * (star w₁ ⬝ᵥ w₂).im
```

Turning the field turns the state with it, which suggests the candidate
\[
w_a=-\frac{i}{|B|^2}\,\bigl((B\times a)\cdot J\bigr)u .
\]

```lean
/-- The vector `-i ((B × a) · J) u / |B|²`, a candidate for the first-order change of an eigenvector
`u` of `B · J` when the field `B ≠ 0` is changed along `a`. -/
def response (J : Fin 3 → Matrix n n ℂ) (B a : Fin 3 → ℝ) (u : n → ℂ) : n → ℂ :=
  (-I / ((B ⬝ᵥ B : ℝ) : ℂ)) • (spin J (B ⨯₃ a) *ᵥ u)
```

## The commutator and a vanishing mean

A Hermitian matrix satisfies \(\langle Au,v\rangle=\langle u,Av\rangle\).

```lean
/-- A Hermitian matrix can be moved across the inner product. -/
lemma herm_move {A : Matrix n n ℂ} (hA : A.IsHermitian) (u v : n → ℂ) :
    star (A *ᵥ u) ⬝ᵥ v = star u ⬝ᵥ (A *ᵥ v) := by
  rw [Matrix.star_mulVec, hA.eq, Matrix.dotProduct_mulVec]
```

This applies to \(a\cdot J\), a real combination of Hermitian matrices.

```lean
/-- Every component `a · J` of the spin is Hermitian. -/
lemma spin_herm {J : Fin 3 → Matrix n n ℂ} (h : IsSpin J) (a : Fin 3 → ℝ) :
    (spin J a).IsHermitian := by
  simp [Matrix.IsHermitian, spin, Matrix.conjTranspose_add, Matrix.conjTranspose_smul,
    (h.herm _).eq]
```

Expanding the products, the coefficient of \([J_x,J_y]\) is \(a_xb_y-a_yb_x\), and the others follow cyclically. Hence
\[
[a\cdot J,b\cdot J]=i(a\times b)\cdot J .
\]
The `linear_combination` adds the three su(2) relations with exactly these coefficients.

```lean
/-- The commutator of two spin components is `[a · J, b · J] = i (a × b) · J`. -/
theorem spin_comm {J : Fin 3 → Matrix n n ℂ} (h : IsSpin J) (a b : Fin 3 → ℝ) :
    spin J a * spin J b - spin J b * spin J a = I • spin J (a ⨯₃ b) := by
  simp only [spin, cross_apply, Matrix.cons_val, Complex.ofReal_sub, Complex.ofReal_mul,
    add_mul, mul_add, smul_mul_assoc, mul_smul_comm]
  linear_combination (norm := module) ((a 0 : ℂ) * b 1 - a 1 * b 0) • h.xy
    + ((a 1 : ℂ) * b 2 - a 2 * b 1) • h.yz + ((a 2 : ℂ) * b 0 - a 0 * b 2) • h.zx
```

In the eigenstate \(u\), the mean of \([H,a\cdot J]\) is \((E-E)\langle u,(a\cdot J)u\rangle=0\). The commutator equals \(i(B\times a)\cdot J\), so \(\langle u,((B\times a)\cdot J)u\rangle=0\).

```lean
/-- In an eigenstate of `B · J` the spin component along `B × a` has zero mean. -/
lemma mean_cross {J : Fin 3 → Matrix n n ℂ} (h : IsSpin J) {B : Fin 3 → ℝ} {E : ℝ}
    {u : n → ℂ} (hE : spin J B *ᵥ u = (E : ℂ) • u) (a : Fin 3 → ℝ) :
    star u ⬝ᵥ (spin J (B ⨯₃ a) *ᵥ u) = 0 := by
  have h1 : star u ⬝ᵥ ((I • spin J (B ⨯₃ a)) *ᵥ u) = 0 := by
    rw [← spin_comm h, Matrix.sub_mulVec, ← Matrix.mulVec_mulVec, ← Matrix.mulVec_mulVec,
      dotProduct_sub, ← herm_move (spin_herm h B), hE, Matrix.mulVec_smul, star_smul,
      smul_dotProduct, dotProduct_smul, Complex.star_def, Complex.conj_ofReal, sub_self]
  rw [Matrix.smul_mulVec, dotProduct_smul, smul_eq_mul] at h1
  exact (mul_eq_zero.mp h1).resolve_left Complex.I_ne_zero
```

## The rotated state solves the first-order equation

The vanishing mean gives \(\langle u,w_a\rangle=0\). For the equation, use \(B\times(B\times a)=(B\cdot a)B-|B|^2a\):
\[
(H-E)\bigl((B\times a)\cdot J\bigr)u=i\bigl[(B\cdot a)E\,u-|B|^2(a\cdot J)u\bigr].
\]
Multiplying by \(-i/|B|^2\) gives
\[
(H-E)w_a=\frac{(B\cdot a)E}{|B|^2}\,u-(a\cdot J)u .
\]
The previous lemma, applied to \(B\times a\) in place of \(a\), identifies the first coefficient as \(\langle u,(a\cdot J)u\rangle\). In the proof, `hc` is the commutator acting on \(u\) and `hm` is this mean.

```lean
/-- For `B ≠ 0` and a unit eigenvector `u` of `B · J`, the vector `response J B a u` is a
first-order change of `u` under the perturbation `a · J`. -/
theorem response_isResponse {J : Fin 3 → Matrix n n ℂ} (h : IsSpin J) {B : Fin 3 → ℝ}
    (hB : B ⬝ᵥ B ≠ 0) {E : ℝ} {u : n → ℂ} (hu : star u ⬝ᵥ u = 1)
    (hE : spin J B *ᵥ u = (E : ℂ) • u) (a : Fin 3 → ℝ) :
    IsResponse (spin J B) E (spin J a) u (response J B a u) := by
  have hq : ((B ⬝ᵥ B : ℝ) : ℂ) ≠ 0 := Complex.ofReal_ne_zero.mpr hB
  -- B × (B × a) = (B · a) B - (B · B) a
  have hcc : spin J (B ⨯₃ (B ⨯₃ a)) =
      ((B ⬝ᵥ a : ℝ) : ℂ) • spin J B - ((B ⬝ᵥ B : ℝ) : ℂ) • spin J a := by
    simp only [spin, cross_apply, Matrix.cons_val, dotProduct, Fin.sum_univ_three]
    push_cast
    module
  have hm := mean_cross h hE (B ⨯₃ a)
  have hc := congrArg (fun M => M *ᵥ u) (spin_comm h B (B ⨯₃ a))
  simp only [hcc, Matrix.sub_mulVec, Matrix.smul_mulVec, ← Matrix.mulVec_mulVec, hE,
    Matrix.mulVec_smul] at hc
  rw [hcc, Matrix.sub_mulVec, Matrix.smul_mulVec, Matrix.smul_mulVec, hE, dotProduct_sub,
    dotProduct_smul, dotProduct_smul, dotProduct_smul, hu] at hm
  simp only [smul_eq_mul, mul_one] at hm
  refine ⟨by rw [response, dotProduct_smul, mean_cross h hE, smul_zero], ?_⟩
  rw [response, Matrix.mulVec_smul]
  have hk : -I / ((B ⬝ᵥ B : ℝ) : ℂ) * I * ((B ⬝ᵥ B : ℝ) : ℂ) = 1 := by
    field_simp
    simp
  generalize -I / ((B ⬝ᵥ B : ℝ) : ℂ) = k at hk ⊢
  linear_combination (norm := module) k • hc + (k * I) • (hm • u)
    + hk • ((star u ⬝ᵥ (spin J a *ᵥ u)) • u - spin J a *ᵥ u)
```

## The monopole field

Let \(|B|=r>0\) and \(E=mr\), so that \(m\) is the spin projection on the field. Put \(P=(B\times a)\cdot J\), \(Q=(B\times b)\cdot J\) and \(z=\langle Pu,Qu\rangle\). Since \((B\times a)\times(B\times b)=(B\cdot(a\times b))B\),
\[
2i\,\mathrm{Im}\,z=\langle u,[P,Q]u\rangle=i\,B\cdot(a\times b)\,mr .
\]
The prefactors contribute \(r^{-4}\), so
\[
-2\,\mathrm{Im}\langle w_a,w_b\rangle=-m\,\frac{B\cdot(a\times b)}{r^3}.
\]

```lean
/-- In a field of strength `r > 0`, for a unit state with spin projection `m` on the field, the
responses to `a` and `b` have curvature `-m B · (a × b) / r³`. -/
theorem curvature_response {J : Fin 3 → Matrix n n ℂ} (h : IsSpin J) {B : Fin 3 → ℝ}
    {r m : ℝ} (hr : 0 < r) (hB : B ⬝ᵥ B = r ^ 2) {u : n → ℂ} (hu : star u ⬝ᵥ u = 1)
    (hE : spin J B *ᵥ u = ((m * r : ℝ) : ℂ) • u) (a b : Fin 3 → ℝ) :
    curvature (response J B a u) (response J B b u) = -m * (B ⬝ᵥ (a ⨯₃ b)) / r ^ 3 := by
  -- (B × a) × (B × b) = (B · (a × b)) B
  have hcc : spin J ((B ⨯₃ a) ⨯₃ (B ⨯₃ b)) = ((B ⬝ᵥ (a ⨯₃ b) : ℝ) : ℂ) • spin J B := by
    simp only [spin, cross_apply, Matrix.cons_val, dotProduct, Fin.sum_univ_three]
    push_cast
    module
  have h1 : star (spin J (B ⨯₃ a) *ᵥ u) ⬝ᵥ (spin J (B ⨯₃ b) *ᵥ u)
      - star (spin J (B ⨯₃ b) *ᵥ u) ⬝ᵥ (spin J (B ⨯₃ a) *ᵥ u)
      = I * ((B ⬝ᵥ (a ⨯₃ b) * (m * r) : ℝ) : ℂ) := by
    rw [herm_move (spin_herm h _), herm_move (spin_herm h _), Matrix.mulVec_mulVec,
      Matrix.mulVec_mulVec, ← dotProduct_sub, ← Matrix.sub_mulVec, spin_comm h, hcc,
      Matrix.smul_mulVec, Matrix.smul_mulVec, hE, dotProduct_smul, dotProduct_smul,
      dotProduct_smul, hu]
    simp only [smul_eq_mul, mul_one, Complex.ofReal_mul]
  rw [Matrix.star_dotProduct (spin J (B ⨯₃ b) *ᵥ u)] at h1
  have hk : star (-I / ((r ^ 2 : ℝ) : ℂ)) * (-I / ((r ^ 2 : ℝ) : ℂ))
      = (((r ^ 4)⁻¹ : ℝ) : ℂ) := by
    simp only [star_div₀, star_neg, Complex.star_def, Complex.conj_I, Complex.conj_ofReal]
    push_cast
    linear_combination (-((r : ℂ)⁻¹ ^ 4)) * Complex.I_sq
  rw [curvature, response, response, hB, star_smul, smul_dotProduct, dotProduct_smul,
    smul_eq_mul, smul_eq_mul, ← mul_assoc, hk, Complex.im_ofReal_mul]
  generalize star (spin J (B ⨯₃ a) *ᵥ u) ⬝ᵥ (spin J (B ⨯₃ b) *ᵥ u) = z at h1 ⊢
  have h2 := congrArg Complex.im h1
  rw [Complex.sub_im, Complex.star_def, Complex.conj_im, Complex.I_mul_im,
    Complex.ofReal_re] at h2
  field_simp
  linear_combination -h2
```

This is the vector \(-mB/r^3\) at the point \(B\), dotted with the area vector \(a\times b\). As a function of \(B\), that vector is the field of a monopole of charge \(-m\) at \(B=0\).

The formula holds for any first-order changes if the level is non-degenerate, which `hnd` assumes. Two solutions for the same perturbation differ by a vector \(d\) with \((H-E)d=0\), so \(d=cu\); orthogonality to \(u\) then gives \(c=0\).

```lean
/-- Monopole field of a spin: in a field of strength `r > 0`, for a non-degenerate level with
spin projection `m` on the field and unit state `u`, any first-order changes of `u` under
`a · J` and `b · J` have Berry curvature `-m B · (a × b) / r³`. -/
theorem monopole_curvature {J : Fin 3 → Matrix n n ℂ} (h : IsSpin J) {B : Fin 3 → ℝ}
    {r m : ℝ} (hr : 0 < r) (hB : B ⬝ᵥ B = r ^ 2) {u : n → ℂ} (hu : star u ⬝ᵥ u = 1)
    (hE : spin J B *ᵥ u = ((m * r : ℝ) : ℂ) • u)
    (hnd : ∀ v, spin J B *ᵥ v = ((m * r : ℝ) : ℂ) • v → ∃ c : ℂ, v = c • u)
    {a b : Fin 3 → ℝ} {wa wb : n → ℂ}
    (ha : IsResponse (spin J B) (m * r) (spin J a) u wa)
    (hb : IsResponse (spin J B) (m * r) (spin J b) u wb) :
    curvature wa wb = -m * (B ⬝ᵥ (a ⨯₃ b)) / r ^ 3 := by
  have hB0 : B ⬝ᵥ B ≠ 0 := by rw [hB]; positivity
  -- two responses differ by a multiple of u that is orthogonal to u
  have uniq : ∀ (d : Fin 3 → ℝ) (w : n → ℂ),
      IsResponse (spin J B) (m * r) (spin J d) u w → w = response J B d u := by
    intro d w hw
    have hw' := response_isResponse h hB0 hu hE d
    obtain ⟨c, hc⟩ := hnd (w - response J B d u) (by
      rw [Matrix.mulVec_sub]
      linear_combination (norm := module) hw.2 - hw'.2)
    have h0 : star u ⬝ᵥ (w - response J B d u) = 0 := by
      rw [dotProduct_sub, hw.1, hw'.1, sub_zero]
    rw [hc, dotProduct_smul, hu, smul_eq_mul, mul_one] at h0
    rw [h0, zero_smul] at hc
    exact sub_eq_zero.mp hc
  rw [uniq a wa ha, uniq b wb hb, curvature_response h hr hB hu hE]
```

In a non-interacting two-band model \(H=k\cdot J\) with spin one-half, the same formula gives the Berry curvature around an isotropic Weyl point, with \(k\), the crystal momentum measured from that point (in units that absorb the velocity), in place of \(B\).

## The field along \(z\)

For \(B=e_z\), \(r=1\), the candidates are \(w_x=-iJ_yu\) and \(w_y=iJ_xu\). Directly,
\[
(J_z-m)w_x=-i[J_z,J_y]u=-J_xu,\qquad (J_z-m)w_y=i[J_z,J_x]u=-J_yu,
\]
and the curvature is \(-m\). These explicit vectors need no non-degeneracy assumption.

```lean
/-- For a unit vector with `Jz u = m u`, the vectors `wx = -i Jy u` and `wy = i Jx u` are
orthogonal to `u`, solve `(Jz - m) wx = -Jx u` and `(Jz - m) wy = -Jy u`, and have
curvature `-m`. -/
theorem north_pole {J : Fin 3 → Matrix n n ℂ} (h : IsSpin J) {m : ℝ} {u : n → ℂ}
    (hu : star u ⬝ᵥ u = 1) (hm : J 2 *ᵥ u = (m : ℂ) • u) :
    star u ⬝ᵥ (-I • (J 1 *ᵥ u)) = 0 ∧ star u ⬝ᵥ (I • (J 0 *ᵥ u)) = 0 ∧
    J 2 *ᵥ (-I • (J 1 *ᵥ u)) - (m : ℂ) • (-I • (J 1 *ᵥ u)) = -(J 0 *ᵥ u) ∧
    J 2 *ᵥ (I • (J 0 *ᵥ u)) - (m : ℂ) • (I • (J 0 *ᵥ u)) = -(J 1 *ᵥ u) ∧
    curvature (-I • (J 1 *ᵥ u)) (I • (J 0 *ᵥ u)) = -m := by
  have hz : spin J ![0, 0, 1] = J 2 := by simp [spin]
  have hB : (![0, 0, 1] : Fin 3 → ℝ) ⬝ᵥ ![0, 0, 1] = 1 := by
    simp [dotProduct, Fin.sum_univ_three]
  have hx : response J ![0, 0, 1] ![1, 0, 0] u = -I • (J 1 *ᵥ u) := by
    simp [response, spin, cross_apply]
  have hy : response J ![0, 0, 1] ![0, 1, 0] u = I • (J 0 *ᵥ u) := by
    simp [response, spin, cross_apply, Matrix.neg_mulVec]
  have hE : spin J ![0, 0, 1] *ᵥ u = (m : ℂ) • u := by rw [hz, hm]
  have rx := response_isResponse h (by rw [hB]; exact one_ne_zero) hu hE ![1, 0, 0]
  have ry := response_isResponse h (by rw [hB]; exact one_ne_zero) hu hE ![0, 1, 0]
  rw [hx] at rx
  rw [hy] at ry
  have e1 := congrArg (fun M => M *ᵥ u) h.yz
  have e2 := congrArg (fun M => M *ᵥ u) h.zx
  simp only [Matrix.sub_mulVec, Matrix.smul_mulVec, ← Matrix.mulVec_mulVec, hm,
    Matrix.mulVec_smul] at e1 e2
  refine ⟨rx.1, ry.1, ?_, ?_, ?_⟩
  · rw [Matrix.mulVec_smul]
    linear_combination (norm := module) I • e1 + Complex.I_mul_I • (J 0 *ᵥ u)
  · rw [Matrix.mulVec_smul]
    linear_combination (norm := module) I • e2 + Complex.I_mul_I • (J 1 *ᵥ u)
  · rw [← hx, ← hy, curvature_response h one_pos (by rw [hB]; norm_num) hu
      (by rw [mul_one]; exact hE)]
    simp [cross_apply, dotProduct, Fin.sum_univ_three]
```

The commutators also give a neighbouring result, added here without a Lean proof: the trace of \([J_x,J_y]=iJ_z\) yields \(\mathrm{Tr}\,J_z=0\), so the curvatures \(-m\) sum to zero over an orthonormal eigenbasis of \(J_z\).

## Spin one-half

Half the Pauli matrices provide a concrete case.

```lean
/-- The spin one-half matrices. -/
def spinHalf : Fin 3 → Matrix (Fin 2) (Fin 2) ℂ :=
  ![!![0, 1 / 2; 1 / 2, 0], !![0, -I / 2; I / 2, 0], !![1 / 2, 0; 0, -1 / 2]]
```

Direct entrywise calculation confirms the su(2) relations. In the unit field along \(z\), \((1,0)\) has projection \(1/2\), and the second component of the eigenvalue equation forces \(v_1=0\) (indices start at 0), so the level is non-degenerate. Its monopole charge is \(-1/2\).

```lean
/-- The spin one-half matrices obey the su(2) relations, and in the unit field along `z` the
vector `(1, 0)` spans the level with projection `1/2`. -/
theorem spinHalf_witness : IsSpin spinHalf ∧
    spin spinHalf ![0, 0, 1] *ᵥ ![1, 0] = ((1 / 2 : ℝ) : ℂ) • ![1, 0] ∧
    ∀ v, spin spinHalf ![0, 0, 1] *ᵥ v = ((1 / 2 : ℝ) : ℂ) • v →
      ∃ c : ℂ, v = c • ![1, 0] := by
  have hz : spin spinHalf ![0, 0, 1] = !![1 / 2, 0; 0, -1 / 2] := by simp [spin, spinHalf]
  refine ⟨⟨?_, ?_, ?_, ?_⟩, ?_, ?_⟩
  · intro k
    ext i j
    fin_cases k <;> fin_cases i <;> fin_cases j <;> simp [spinHalf]
  · ext i j
    fin_cases i <;> fin_cases j <;> simp [spinHalf] <;> ring
  · ext i j
    fin_cases i <;> fin_cases j <;> simp [spinHalf] <;> ring
  · ext i j
    fin_cases i <;> fin_cases j <;> simp [spinHalf, Complex.ext_iff] <;> norm_num
  · rw [hz]
    ext i
    fin_cases i <;> simp [Matrix.mulVec, dotProduct, Fin.sum_univ_succ]
  · intro v hv
    rw [hz] at hv
    have h1 := congrFun hv 1
    simp only [Matrix.mulVec, dotProduct, Fin.sum_univ_two, Matrix.of_apply, Matrix.cons_val,
      Pi.smul_apply, smul_eq_mul] at h1
    push_cast at h1
    have h0 : v 1 = 0 := by linear_combination -h1
    refine ⟨v 0, ?_⟩
    ext i
    fin_cases i <;> simp [h0]

end

end SpinMonopole
```

```lean
#print axioms SpinMonopole.monopole_curvature
#print axioms SpinMonopole.north_pole
```

```
'SpinMonopole.monopole_curvature' depends on axioms: [propext, Classical.choice, Quot.sound]
'SpinMonopole.north_pole' depends on axioms: [propext, Classical.choice, Quot.sound]
```
